import Mathlib

/-!
# Hydrogen passivation of silicon dangling bonds: survival probability and slope of the front

Dangling bonds (P_b centres) at the interface between silicon and its oxide are passivated by H₂ in one irreversible step. Centres react independently, at constant temperature T and H₂ number density h. A centre with barrier E reacts at the rate r = k₀h·exp(−E/kT), where k₀ is a constant prefactor and k is Boltzmann's constant. Its probability of remaining unpassivated at time t is p = exp(−rt).

In the theorems, A is k₀h, th is the thermal energy kT, tt is the anneal time t, and En is the barrier E. The variable x = (E − E₀)/kT measures the barrier from E₀ = kT·ln(k₀ht), at which rt = 1. In this variable p becomes G(x) = exp(−exp(−x)), whose rise from 0 to 1 is the passivation front.
-/

open Real

namespace HydrogenPassivationOfSiliconDanglingBonds

/-- For positive A, th, tt and En, the time derivative of the survival probability p = exp(−A·tt·exp(−En/th)) equals −r·p, with the rate r = A·exp(−En/th). -/
theorem survival_probability_obeys_rate_equation (A th tt En : ℝ) (hA : 0 < A) (hth : 0 < th) (htt : 0 < tt) (hEn : 0 < En) :
    deriv (fun tt ↦ exp ((-A) * tt * exp ((-En) / th))) tt = (-A) * exp ((-En) / th) * exp ((-A) * tt * exp ((-En) / th)) := by
  have hder : HasDerivAt (fun tt ↦ exp ((-A) * tt * exp ((-En) / th))) _ tt :=
    (((hasDerivAt_id' _).const_mul (-A)).mul_const (exp ((-En) / th))).exp
  rw [hder.deriv]
  ring

/-- The front profile G(x) = exp(−exp(−x)) has the slope exp(−x − exp(−x)) with respect to the reduced barrier x. -/
theorem slope_of_passivation_front (x : ℝ) :
    deriv (fun x ↦ exp (-exp (-x))) x = exp ((-x) - exp (-x)) := by
  have hder : HasDerivAt (fun x ↦ exp (-exp (-x))) _ x :=
    (hasDerivAt_id' _).fun_neg.exp.fun_neg.exp
  rw [hder.deriv]
  simp only [Real.exp_add, Real.exp_sub, Real.exp_neg]
  field_simp

end HydrogenPassivationOfSiliconDanglingBonds
